import Mathlib

/-!
# Flux of a spinning liquid film over shallow relief

A thin Newtonian liquid film of viscosity m and mean thickness hh covers a rotating substrate with shallow relief. The flow is slow, with no slip at the substrate and no shear stress at the surface. The flux per width is then the local thickness cubed times the driving force per volume, divided by 3m.

At a given point, s is the height of the relief and y the displacement of the liquid surface, each from its mean level. The centrifugal force per volume is f, and q3 is the surface tension times the third derivative of the surface displacement with respect to the outward radial coordinate. The factor ep scales relief, surface displacement and capillary force together. For the film over a flat substrate, rr is the distance from the rotation axis, rh the liquid density and ws the angular speed.
-/

open Real

namespace FluxOfASpinningLiquidFilm

/-- The first-order change of the flux is the sum of a centrifugal term, proportional to the local excess thickness y - s, and a capillary term, proportional to q3. -/
theorem first_order_film_flux (hh s y q3 f m : ℝ) (hhh : 0 < hh) (hs : 0 < s) (hy : 0 < y) (hq3 : 0 < q3) (hf : 0 < f)
    (hm : 0 < m) :
    deriv (fun ep ↦ (hh + ep * (y - s)) ^ 3 * (f + ep * q3) / (3 * m)) 0 = hh ^ 3 * (3 * f * (y - s) / hh + q3) / (3 * m) := by
  have hder : HasDerivAt (fun ep ↦ (hh + ep * (y - s)) ^ 3 * (f + ep * q3) / (3 * m)) _ 0 :=
    (((((hasDerivAt_id' _).mul_const (y - s)).const_add hh).fun_pow 3).fun_mul (((hasDerivAt_id' _).mul_const q3).const_add f)).div_const (3 * m)
  rw [hder.deriv]
  field_simp
  ring

/-- For a film of uniform thickness hh, the radial divergence of the centrifugal flux is 2 rh ws² hh³ / (3m), the same at every radius. -/
theorem divergence_of_centrifugal_flux (hh m rr rh ws : ℝ) (hhh : 0 < hh) (hm : 0 < m) (hrr : 0 < rr) (hrh : 0 < rh)
    (hws : 0 < ws) :
    deriv (fun rr ↦ rr * rh * ws ^ 2 * rr * hh ^ 3 / (3 * m)) rr / rr = 2 * rh * ws ^ 2 * hh ^ 3 / (3 * m) := by
  have hder : HasDerivAt (fun rr ↦ rr * rh * ws ^ 2 * rr * hh ^ 3 / (3 * m)) _ rr :=
    (((((hasDerivAt_id' _).mul_const rh).mul_const (ws ^ 2)).fun_mul (hasDerivAt_id' _)).mul_const (hh ^ 3)).div_const (3 * m)
  rw [hder.deriv]
  field_simp
  ring

end FluxOfASpinningLiquidFilm
